import Mathlib

/-!
# Ga adatom coverage on GaN under a shuttered beam

Ga adatoms on GaN, without droplets, form one uniform coverage n(t). Every arriving atom joins it; atoms leave by first-order desorption and incorporation with constant rates k_d and k_i. For incident flux J, dn/dt = J − n/τ, with τ = 1/(k_d + k_i). A shutter of period P = 2π/ω gives J = J_p during the first half-period and J = 0 during the second.

In the theorems, x = ωτ and q = exp(−π/x) = exp(−P/(2τ)). The variable th is ω times the time since the shutter last switched: ωt while open, ω(t − P/2) while closed. The symbols uon and uoff denote the scaled coverage u = n/(J_pτ) with the shutter open and closed. The rate equation becomes x·du/d(th) = 1 − u when open and x·du/d(th) = −u when closed. The coefficient 1/(1 + q), fixed by continuity and periodicity, is taken as given.
-/

open Real

namespace GaAdatomCoverageOnGanUnder

/-- For x > 0 and th > 0, the rising scaled coverage uon = 1 − exp(−th/x)/(1 + q) satisfies the open-shutter rate equation x·d(uon)/d(th) = 1 − uon. -/
theorem open_shutter_coverage_satisfies_rate_equation (x th q uon : ℝ) (hx : 0 < x) (hth : 0 < th) (eq : q = exp ((-π) / x))
    (euon : uon = 1 - exp ((-th) / x) / (1 + q)) :
    x * deriv (fun th ↦ 1 - exp ((-th) / x) / (1 + exp ((-π) / x))) th = 1 - uon := by
  subst euon eq
  have hder : HasDerivAt (fun th ↦ 1 - exp ((-th) / x) / (1 + exp ((-π) / x))) _ th :=
    (((hasDerivAt_id' _).fun_neg.div_const x).exp.div_const (1 + exp ((-π) / x))).const_sub 1
  rw [hder.deriv]
  field_simp
  ring

/-- For x > 0 and th > 0, with th measured from the closing of the shutter, the decaying scaled coverage uoff = exp(−th/x)/(1 + q) satisfies the closed-shutter rate equation x·d(uoff)/d(th) = −uoff. -/
theorem closed_shutter_coverage_satisfies_rate_equation (x th q uoff : ℝ) (hx : 0 < x) (hth : 0 < th) (eq : q = exp ((-π) / x))
    (euoff : uoff = exp ((-th) / x) / (1 + q)) :
    x * deriv (fun th ↦ exp ((-th) / x) / (1 + exp ((-π) / x))) th = -uoff := by
  subst euoff eq
  have hder : HasDerivAt (fun th ↦ exp ((-th) / x) / (1 + exp ((-π) / x))) _ th :=
    ((hasDerivAt_id' _).fun_neg.div_const x).exp.div_const (1 + exp ((-π) / x))
  rw [hder.deriv]
  field_simp

end GaAdatomCoverageOnGanUnder
